import Mathlib

/-!
# Comparison functions for Merz-law switching under a linear field ramp

A ferroelectric film, fully poled in the negative direction, experiences a uniform positive field that rises linearly from zero. Its unswitched fraction p decays by first-order kinetics with the Merz-law rate exp(−a/x)/t₀, without back-switching. Here x is the electric field, a is the activation field, and t₀ is the time constant. With ramp rate R, the quantity −ln p has the derivative exp(−a/x)/(R t₀) with respect to the field. Two explicit functions of the field serve as upper and lower comparison functions for −ln p. They appear below multiplied by R t₀, so the Merz factor exp(−a/x) is the slope with which theirs are compared.
-/

open Real

namespace ComparisonFunctionsForMerzLawSwitching

/-- For positive field and activation field, the derivative of the upper comparison function x²/a · exp(−a/x) with respect to the field is the Merz factor times 1 + 2x/a. -/
theorem deriv_upper_comparison_function (x a : ℝ) (hx : 0 < x) (ha : 0 < a) :
    deriv (fun x ↦ x ^ 2 / a * exp ((-a) / x)) x = exp ((-a) / x) * (1 + 2 * x / a) := by
  have hder : HasDerivAt (fun x ↦ x ^ 2 / a * exp ((-a) / x)) _ x :=
    (((hasDerivAt_id' _).fun_pow 2).div_const a).fun_mul ((hasDerivAt_const _ (-a)).fun_div (hasDerivAt_id' _) (by positivity)).exp
  rw [hder.deriv]
  field_simp
  ring

/-- For positive field and activation field, the derivative of the lower comparison function x²/(a + 2x) · exp(−a/x) with respect to the field is the Merz factor times 1 − 2x²/(a + 2x)². -/
theorem deriv_lower_comparison_function (x a : ℝ) (hx : 0 < x) (ha : 0 < a) :
    deriv (fun x ↦ x ^ 2 / (a + 2 * x) * exp ((-a) / x)) x = exp ((-a) / x) * (1 - 2 * x ^ 2 / (a + 2 * x) ^ 2) := by
  have hder : HasDerivAt (fun x ↦ x ^ 2 / (a + 2 * x) * exp ((-a) / x)) _ x :=
    (((hasDerivAt_id' _).fun_pow 2).fun_div (((hasDerivAt_id' _).const_mul 2).const_add a) (by positivity)).fun_mul ((hasDerivAt_const _ (-a)).fun_div (hasDerivAt_id' _) (by positivity)).exp
  rw [hder.deriv]
  field_simp
  ring

end ComparisonFunctionsForMerzLawSwitching
